import Mathlib

/-!
# Hedin's vertex at zero wave vector: a telescoping sum and a model self-energy

In a homogeneous metal (ħ = 1), Hedin's vertex Γ at zero wave vector obeys the Ward identity ωΓ = G⁻¹(ε+ω) − G⁻¹(ε). Here G is the electron Green's function, ε the energy measured from the chemical potential μ, and ω the frequency of the perturbation.

The diagrammatic derivation of this identity uses a telescoping sum along a fermion line. A1, A2, A3 stand for three successive propagators at their original frequencies, and B1, B2, B3 for the same propagators with frequencies raised by ω. All are treated as real numbers.

The identity is then taken as a premise for the local model self-energy Σ(ε) = const + bs·W²·ε/(ε² − W²), with G⁻¹ = ε + μ − e(k) − Σ(ε) and band energy e(k). W is the pole energy, bs is minus the slope of Σ at ε = 0, and w is ω.
-/

open Real

namespace HedinSVertexAtZeroWave

/-- On a line of three propagators, replace one by its shifted value minus its unshifted value, leaving those before it unshifted and shifting those after it. The sum over the three positions equals the fully shifted product minus the unshifted product. -/
theorem frequency_shifts_telescope_on_three_propagator_line (A1 A2 A3 B1 B2 B3 : ℝ) :
    (B1 - A1) * B2 * B3 + A1 * (B2 - A2) * B3 + A1 * A2 * (B3 - A3) = B1 * B2 * B3 - A1 * A2 * A3 := by
  ring

/-- For the model self-energy with positive w, W and bs and w² ≠ W², the quotient [G⁻¹(w) − G⁻¹(0)]/w equals 1 + bs·W²/(W² − w²). This quotient is the vertex that the Ward identity assigns to an electron starting at the Fermi level. -/
theorem ward_vertex_of_model_self_energy_at_fermi_level (w W bs : ℝ) (hw : 0 < w) (hW : 0 < W) (hbs : 0 < bs) (hne : w ^ 2 - W ^ 2 ≠ 0)
    (hne1 : W ^ 2 - w ^ 2 ≠ 0) :
    (w - bs * W ^ 2 * w / (w ^ 2 - W ^ 2)) / w = 1 + bs * W ^ 2 / (W ^ 2 - w ^ 2) := by
  field_simp
  ring

end HedinSVertexAtZeroWave
